import Mathlib

/-!
# Axial expansion and stiffness of a laterally constrained underfill

An underfill fills the gap between a package and a board around the solder bumps and is bonded to both faces. It is isotropic and linearly elastic, and strains are small. On a uniform temperature change, package and board impose the same strain on it in both lateral directions: b times the temperature change.

v is Poisson's ratio of the underfill, y its Young's modulus, and My its axial modulus at fixed lateral strain. b is the lateral expansion coefficient imposed by package and board, and s is the linear expansion coefficient of the solder. An underfill with linear expansion coefficient a that is held laterally but free axially has the axial expansion coefficient a + 2v/(1 − v) · (a − b).
-/

open Real

namespace AxialExpansionAndStiffnessOfA

/-- If the linear expansion coefficient of the underfill is (2vb + (1 − v)s)/(1 + v), its axial expansion coefficient under the lateral constraint equals the expansion coefficient s of the solder. -/
theorem constrained_axial_expansion_eq_solder_expansion (b s v : ℝ) (hb : 0 < b) (hs : 0 < s) (hv : 0 < v) (hne : 1 - v ≠ 0) :
    (2 * v * b + (1 - v) * s) / (1 + v) + 2 * v / (1 - v) * ((2 * v * b + (1 - v) * s) / (1 + v) - b) = s := by
  field_simp
  ring

/-- The axial modulus of the laterally constrained underfill minus its Young's modulus is 2v²y/((1 + v)(1 − 2v)). -/
theorem constrained_axial_modulus_sub_young_modulus (v y My : ℝ) (hv : 0 < v) (hy : 0 < y) (hne : (1 + v) * (1 - 2 * v) ≠ 0)
    (eMy : My = y * (1 - v) / ((1 + v) * (1 - 2 * v))) :
    My - y = 2 * v ^ 2 * y / ((1 + v) * (1 - 2 * v)) := by
  subst eMy
  grind

end AxialExpansionAndStiffnessOfA
